import Mathlib

/-!
# Depletion of a two-phase solid source by gas transport

A source initially holds n1 mol of solid AB_a (phase 1) and n2 mol of solid AB_b (phase 2), with fixed compositions and a > b. At constant temperature and pressure, a steady ideal-gas flow containing a transport agent, in equilibrium with the solids, removes A and B. While both solids remain, JA and JB, the moles of A and B atoms leaving per unit time, are constant, with r = JB/JA. The amounts at time t are then N₁ = n1 − t(JB−b·JA)/(a−b) and N₂ = n2 − t(a·JA−JB)/(a−b). The initial B/A ratio is x₀ = (a·n1+b·n2)/(n1+n2).

The solids' molar Gibbs energies are g1 and g2, RT is the gas constant times temperature, and u is the B₂ partial pressure divided by its coexistence value. The chemical potential per mole of B atoms is μ_B = (g1−g2)/(a−b) + RT·ln(u)/2.
-/

open Real

namespace DepletionOfATwoPhaseSolid

/-- With the linear expressions for N₁ and N₂, the amount of B in the solids, a·N₁ + b·N₂, has time derivative −JB. -/
theorem b_content_decreases_at_rate_of_b_flux (a b JA JB n1 n2 t : ℝ) (ha : 0 < a) (hb : 0 < b) (hJA : 0 < JA) (hJB : 0 < JB)
    (hn1 : 0 < n1) (hn2 : 0 < n2) (ht : 0 < t) (hne : a - b ≠ 0) :
    deriv (fun t ↦ a * (n1 - t * (JB - b * JA) / (a - b)) + b * (n2 - t * (a * JA - JB) / (a - b))) t = -JB := by
  have hder : HasDerivAt (fun t ↦ a * (n1 - t * (JB - b * JA) / (a - b)) + b * (n2 - t * (a * JA - JB) / (a - b))) _ t :=
    (((((hasDerivAt_id' _).mul_const (JB - b * JA)).div_const (a - b)).const_sub n1).const_mul a).fun_add (((((hasDerivAt_id' _).mul_const (a * JA - JB)).div_const (a - b)).const_sub n2).const_mul b)
  rw [hder.deriv]
  field_simp
  ring

/-- For r ≠ b, at the time t₁ = n1(a−b)/(JA(r−b)) where the linear expression for N₁ is zero, the expression for N₂ equals (n1+n2)(r−x₀)/(r−b). -/
theorem phase2_amount_at_zero_of_phase1 (a b r JA n1 n2 : ℝ) (ha : 0 < a) (hb : 0 < b) (hr : 0 < r) (hJA : 0 < JA) (hn1 : 0 < n1)
    (hn2 : 0 < n2) (hne : a - b ≠ 0) (hne1 : JA * (r - b) ≠ 0) (hne2 : r - b ≠ 0) :
    n2 - n1 * (a - b) / (JA * (r - b)) * JA * (a - r) / (a - b) = (n1 + n2) * (r - (a * n1 + b * n2) / (n1 + n2)) / (r - b) := by
  field_simp
  ring

/-- For r ≠ a, at the time t₂ = n2(a−b)/(JA(a−r)) where the linear expression for N₂ is zero, the expression for N₁ equals (n1+n2)(x₀−r)/(a−r). -/
theorem phase1_amount_at_zero_of_phase2 (a b r JA n1 n2 : ℝ) (ha : 0 < a) (hb : 0 < b) (hr : 0 < r) (hJA : 0 < JA) (hn1 : 0 < n1)
    (hn2 : 0 < n2) (hne : a - b ≠ 0) (hne1 : JA * (a - r) ≠ 0) (hne2 : a - r ≠ 0) :
    n1 - n2 * (a - b) / (JA * (a - r)) * JA * (r - b) / (a - b) = (n1 + n2) * ((a * n1 + b * n2) / (n1 + n2) - r) / (a - r) := by
  field_simp
  ring

/-- The Gibbs energy change g1 − g2 − (a−b)μ_B for turning one mole of phase 2 into phase 1, with B taken from the gas, equals −(a−b)·RT·ln(u)/2. It is stated for positive g1 and g2. -/
theorem gibbs_energy_of_converting_phase2_to_phase1 (a b g1 g2 RT u : ℝ) (ha : 0 < a) (hb : 0 < b) (hg1 : 0 < g1) (hg2 : 0 < g2)
    (hRT : 0 < RT) (hu : 0 < u) (hne : a - b ≠ 0) :
    g1 - g2 - (a - b) * ((g1 - g2) / (a - b) + RT * log u / 2) = (-(a - b)) * RT * log u / 2 := by
  field_simp
  ring

end DepletionOfATwoPhaseSolid
